import Mathlib

/-!
# Image-potential states of an electron above a hard-walled dielectric

An electron is bound by image attraction above a flat, impenetrable dielectric (z < 0) of relative permittivity ep, which responds instantly and electrostatically. For a point charge q at height d, s is the distance from the normal through it and z the field point's height; elsewhere z is the electron's height. qim = −(ep−1)/(ep+1) is the image charge divided by q, and Qsym = (ep−1)/(4(ep+1)). Potentials are in units of q/(4πε₀).

With g = e²/(4πε₀) and a = ħ²/(m·Qsym·g), negative energies of the normal motion are written −Qsym·g/(2a·nu²). With ρ = 2z/(nu·a), the wave function is ρ·exp(−ρ/2)·Σ c_k·ρ^k, where c_(k+1)/c_k = (k+1−nu)/((k+1)(k+2)). Bound states have nu = n, a positive integer. Their norms and moments come from I_p = ∫₀^∞ ρ^p·exp(−ρ)·L(ρ)² dρ, with L the associated Laguerre polynomial L⁽¹⁾ₙ₋₁. The theorems treat k and n as real.
-/

open Real

namespace ImagePotentialStatesOfAnElectron

/-- At z = 0, the vacuum-side potential of the charge q and its image −q(ep−1)/(ep+1) equals the dielectric-side potential, that of a charge 2q/(ep+1) at the position of q. -/
theorem potential_continuous_at_interface (s d ep : ℝ) (hs : 0 < s) (hd : 0 < d) (hep : 0 < ep) (hne : √(s ^ 2 + (0 - d) ^ 2) ≠ 0)
    (hne1 : √(s ^ 2 + (0 + d) ^ 2) ≠ 0) :
    1 / √(s ^ 2 + (0 - d) ^ 2) + (-(ep - 1)) / (ep + 1) / √(s ^ 2 + (0 + d) ^ 2) = 2 / (ep + 1) / √(s ^ 2 + (0 - d) ^ 2) := by
  field_simp
  ring

/-- At z = 0, the z-derivative of the vacuum-side potential is ep times that of the dielectric-side potential, so the normal component of the displacement is continuous. -/
theorem normal_displacement_continuous_at_interface (s d ep : ℝ) (hs : 0 < s) (hd : 0 < d) (hep : 0 < ep) (hne : √(s ^ 2 + (0 - d) ^ 2) ≠ 0)
    (hne1 : √(s ^ 2 + (0 + d) ^ 2) ≠ 0) :
    deriv (fun z ↦ 1 / √(s ^ 2 + (z - d) ^ 2) + (-(ep - 1)) / (ep + 1) / √(s ^ 2 + (z + d) ^ 2)) 0 = ep * deriv (fun z ↦ 2 / (ep + 1) / √(s ^ 2 + (z - d) ^ 2)) 0 := by
  have hder1 : HasDerivAt (fun z ↦ 1 / √(s ^ 2 + (z - d) ^ 2) + (-(ep - 1)) / (ep + 1) / √(s ^ 2 + (z + d) ^ 2)) _ 0 :=
    ((hasDerivAt_const _ 1).fun_div (((((hasDerivAt_id' _).sub_const d).fun_pow 2).const_add (s ^ 2)).sqrt (by positivity)) (by positivity)).fun_add ((hasDerivAt_const _ ((-(ep - 1)) / (ep + 1))).fun_div (((((hasDerivAt_id' _).add_const d).fun_pow 2).const_add (s ^ 2)).sqrt (by positivity)) (by positivity))
  have hder2 : HasDerivAt (fun z ↦ 2 / (ep + 1) / √(s ^ 2 + (z - d) ^ 2)) _ 0 :=
    (hasDerivAt_const _ (2 / (ep + 1))).fun_div (((((hasDerivAt_id' _).sub_const d).fun_pow 2).const_add (s ^ 2)).sqrt (by positivity)) (by positivity)
  rw [hder1.deriv, hder2.deriv]
  field_simp
  ring

/-- The z-derivative of the dielectric-side potential minus that of the vacuum-side potential at z = 0, divided by 4π, is the induced surface charge density per unit charge q. It equals qim·d/(2πR³), with R = √(s² + d²). -/
theorem induced_surface_charge_density (s d ep qim : ℝ) (hs : 0 < s) (hd : 0 < d) (hep : 0 < ep)
    (hne : √(s ^ 2 + (0 - d) ^ 2) ≠ 0) (hne1 : √(s ^ 2 + (0 + d) ^ 2) ≠ 0)
    (eqim : qim = (-(ep - 1)) / (ep + 1)) :
    (deriv (fun z ↦ 2 / (ep + 1) / √(s ^ 2 + (z - d) ^ 2)) 0 - deriv (fun z ↦ 1 / √(s ^ 2 + (z - d) ^ 2) + (-(ep - 1)) / (ep + 1) / √(s ^ 2 + (z + d) ^ 2)) 0) / (4 * π) = qim * d / (2 * π * (√(s ^ 2 + d ^ 2)) ^ 3) := by
  subst eqim
  have hder1 : HasDerivAt (fun z ↦ 2 / (ep + 1) / √(s ^ 2 + (z - d) ^ 2)) _ 0 :=
    (hasDerivAt_const _ (2 / (ep + 1))).fun_div (((((hasDerivAt_id' _).sub_const d).fun_pow 2).const_add (s ^ 2)).sqrt (by positivity)) (by positivity)
  have hder2 : HasDerivAt (fun z ↦ 1 / √(s ^ 2 + (z - d) ^ 2) + (-(ep - 1)) / (ep + 1) / √(s ^ 2 + (z + d) ^ 2)) _ 0 :=
    ((hasDerivAt_const _ 1).fun_div (((((hasDerivAt_id' _).sub_const d).fun_pow 2).const_add (s ^ 2)).sqrt (by positivity)) (by positivity)).fun_add ((hasDerivAt_const _ ((-(ep - 1)) / (ep + 1))).fun_div (((((hasDerivAt_id' _).add_const d).fun_pow 2).const_add (s ^ 2)).sqrt (by positivity)) (by positivity))
  rw [hder1.deriv, hder2.deriv]
  field_simp
  ring

/-- In units of g, half the Coulomb energy between the electron at height z and its image at distance 2z equals −Qsym/z. -/
theorem image_energy_is_half_charge_times_induced_potential (z ep Qsym qim : ℝ) (hz : 0 < z) (hep : 0 < ep)
    (eQsym : Qsym = (ep - 1) / (4 * (ep + 1))) (eqim : qim = (-(ep - 1)) / (ep + 1)) :
    1 / 2 * qim / (2 * z) = (-Qsym) / z := by
  subst eqim eQsym
  field_simp
  ring

/-- The factor (k+1−nu)/(k+2), which is (k+1)·c_(k+1)/c_k in the series recurrence, minus 3/4 equals (k−4·nu−2)/(4(k+2)). -/
theorem series_recurrence_factor_minus_three_quarters (nu k : ℝ) (hnu : 0 < nu) (hne : k + 2 ≠ 0) (hne1 : 4 * (k + 2) ≠ 0) :
    (k + 1 - nu) / (k + 2) - 3 / 4 = (k - 4 * nu - 2) / (4 * (k + 2)) := by
  field_simp
  ring

/-- The two-term sum obtained for the normalisation integral I₂ simplifies to 2n². -/
theorem normalisation_sum_eq_two_n_sq (n : ℝ) (hn : 0 < n) :
    (n + 1) * n + n * (n - 1) = 2 * n ^ 2 := by
  ring

/-- The three-term sum obtained for I₃, the integral that enters the mean height, simplifies to 6n³. -/
theorem mean_height_sum_eq_six_n_cubed (n : ℝ) (hn : 0 < n) :
    (n + 2) * (n + 1) * n + 4 * (n + 1) * n * (n - 1) + n * (n - 1) * (n - 2) = 6 * n ^ 3 := by
  ring

/-- The four-term sum obtained for I₄, the integral that enters the mean square height, simplifies to 4n²(5n²+1). -/
theorem mean_square_height_sum_closed_form (n : ℝ) (hn : 0 < n) :
    (n + 3) * (n + 2) * (n + 1) * n + 9 * (n + 2) * (n + 1) * n * (n - 1) + 9 * (n + 1) * n * (n - 1) * (n - 2) + n * (n - 1) * (n - 2) * (n - 3) = 4 * n ^ 2 * (5 * n ^ 2 + 1) := by
  ring

/-- The mean square height n²(5n²+1)/2 minus the square of the mean height 3n²/2 equals n²(n²+2)/4. This is the variance of the height in level n, with lengths in units of a. -/
theorem height_variance_from_moments (n : ℝ) (hn : 0 < n) :
    n ^ 2 * (5 * n ^ 2 + 1) / 2 - (3 * n ^ 2 / 2) ^ 2 = n ^ 2 * (n ^ 2 + 2) / 4 := by
  ring

end ImagePotentialStatesOfAnElectron
